import Mathlib

/-!
# Oxidation smoothing and noise roughness of a metal line edge

In each cycle, a metal line edge is oxidised and the oxide removed. The oxide fills the volume of the consumed metal. The oxidant concentration obeys Laplace's equation, with the value cc at the outer surface and zero at the metal, which recedes in proportion to the arriving flux. To first order in the ripple, the outer surface is y = ee·cos(kk·x) and the metal surface y = −dd + aa·cos(kk·x), with y pointing out of the metal, wavenumber kk and mean consumed depth dd. Aamp is the metal amplitude aa as a solution in dd.

For the roughness spectrum, a cycle multiplies a mode's amplitude by g, then adds independent zero-mean white noise. In units of the noise strength, the stationary spectrum is 1/(1 − g²); wrongly applying g instead of g² to the variance gives 1/(1 − g).
-/

open Real

namespace OxidationSmoothingAndNoiseRoughnessOf

/-- The cos(kk·x) part of the oxidant concentration has the slope cc·kk/dd · (aa·cosh(kk·dd) − ee)/sinh(kk·dd) in y at the mean metal surface y = −dd. -/
theorem oxidant_ripple_slope_at_metal (kk dd ee aa cc : ℝ) (hkk : 0 < kk) (hdd : 0 < dd) (hee : 0 < ee) (haa : 0 < aa)
    (hcc : 0 < cc) :
    deriv (fun y ↦ ((-cc) * ee / dd * sinh (kk * (y + dd)) + cc * aa / dd * sinh (kk * y)) / sinh (kk * dd)) (-dd) = cc * kk / dd * (aa * cosh (kk * dd) - ee) / sinh (kk * dd) := by
  have hder : HasDerivAt (fun y ↦ ((-cc) * ee / dd * sinh (kk * (y + dd)) + cc * aa / dd * sinh (kk * y)) / sinh (kk * dd)) _ (-dd) :=
    (((((hasDerivAt_id' _).add_const dd).const_mul kk).sinh.const_mul ((-cc) * ee / dd)).fun_add (((hasDerivAt_id' _).const_mul kk).sinh.const_mul (cc * aa / dd))).div_const (sinh (kk * dd))
  rw [hder.deriv]
  simp
  ring

/-- The metal amplitude Aamp = ee·kk·dd/sinh(kk·dd) has the derivative −kk·(Aamp·cosh(kk·dd) − ee)/sinh(kk·dd) with respect to the consumed depth dd. -/
theorem metal_amplitude_solves_recession_equation (kk dd ee Aamp : ℝ) (hkk : 0 < kk) (hdd : 0 < dd) (hee : 0 < ee)
    (eAamp : Aamp = ee * kk * dd / sinh (kk * dd)) :
    deriv (fun dd ↦ ee * kk * dd / sinh (kk * dd)) dd = (-kk) * (Aamp * cosh (kk * dd) - ee) / sinh (kk * dd) := by
  subst eAamp
  have hder : HasDerivAt (fun dd ↦ ee * kk * dd / sinh (kk * dd)) _ dd :=
    ((hasDerivAt_id' _).const_mul (ee * kk)).fun_div ((hasDerivAt_id' _).const_mul kk).sinh (by positivity)
  rw [hder.deriv]
  field_simp
  ring

/-- A cycle that multiplies the spectrum by g² and adds the noise 1 changes the wrong spectrum 1/(1 − g) by −g. -/
theorem wrong_spectrum_change_in_one_cycle (g : ℝ) (hg : 0 < g) (hne : 1 - g ≠ 0) :
    g ^ 2 / (1 - g) + 1 - 1 / (1 - g) = -g := by
  field_simp
  ring

/-- The wrong spectrum 1/(1 − g) exceeds the stationary spectrum 1/(1 − g²) by g/(1 − g²). -/
theorem wrong_spectrum_excess_over_stationary (g : ℝ) (hg : 0 < g) (hne : 1 - g ≠ 0) (hne1 : 1 - g ^ 2 ≠ 0) :
    1 / (1 - g) - 1 / (1 - g ^ 2) = g / (1 - g ^ 2) := by
  field_simp
  ring

end OxidationSmoothingAndNoiseRoughnessOf
